import Mathlib

/-!
# Clearing time for the oxidation of a boron-rich SiBₙ layer on silicon

A SiBₙ layer (n = ns) on silicon, of thickness ws with Ns formula units per volume, starts bare and oxidises at a sharp plane front to SiO₂ and B₂O₃, without boron loss. The oxide, of thickness xs at time ts, has bs times the consumed volume. O₂ crosses it quasi-steadily with diffusivity Ds from the surface solubility Cs; the front consumes a flux ks times the local concentration. nuS = 1 + 3·ns/4 counts O₂ molecules bound per formula unit, N1S = nuS·Ns/bs per oxide volume. The Deal–Grove constants are AS = 2·Ds/ks and BS = 2·Ds·Cs/N1S (As, Bs when arbitrary positive numbers). The clearing time, for complete conversion, is taken as TS = bs·ws·(bs·ws + AS)/BS. TrS = nuS·Ns·ws/(ks·Cs) is the reaction time, TdS = nuS·Ns·bs·ws²/(2·Ds·Cs) the diffusion time, epsS = ks·bs·ws/(2·Ds) the ratio TdS/TrS, and fS = epsS/(1 + epsS).
-/

open Real

namespace ClearingTimeForTheOxidationOf

/-- Of the 1 + 3·ns/4 oxygen molecules bound per formula unit, the 3·ns/4 taken by boron make up the fraction 3·ns/(4 + 3·ns). -/
theorem boron_share_of_oxygen_demand (ns : ℝ) (hns : 0 < ns) :
    3 * ns / 4 / (1 + 3 * ns / 4) = 3 * ns / (4 + 3 * ns) := by
  field_simp

/-- The quasi-steady oxygen flux Cs/(1/ks + xs/Ds), divided by the oxygen bound per unit oxide volume, equals the Deal–Grove growth rate BS/(2·xs + AS). -/
theorem flux_over_bound_oxygen_has_deal_grove_form (ns Ns bs Ds ks Cs xs AS nuS N1S BS : ℝ) (hns : 0 < ns) (hNs : 0 < Ns) (hbs : 0 < bs)
    (hDs : 0 < Ds) (hks : 0 < ks) (hCs : 0 < Cs) (hxs : 0 < xs) (eAS : AS = 2 * Ds / ks)
    (enuS : nuS = 1 + 3 * ns / 4) (eN1S : N1S = nuS * Ns / bs) (eBS : BS = 2 * Ds * Cs / N1S) :
    Cs / (1 / ks + xs / Ds) / N1S = BS / (2 * xs + AS) := by
  subst eBS eN1S enuS eAS
  field_simp
  ring

/-- At positive times, the oxide thickness x = (As/2)·(√(1 + 4·Bs·ts/As²) − 1) has the time derivative Bs/(2x + As). -/
theorem oxide_thickness_satisfies_deal_grove_equation (ts As Bs : ℝ) (hts : 0 < ts) (hAs : 0 < As) (hBs : 0 < Bs)
    (hne : 2 * (As / 2 * (√(1 + 4 * Bs * ts / As ^ 2) - 1)) + As ≠ 0) :
    deriv (fun ts ↦ As / 2 * (√(1 + 4 * Bs * ts / As ^ 2) - 1)) ts = Bs / (2 * (As / 2 * (√(1 + 4 * Bs * ts / As ^ 2) - 1)) + As) := by
  have hder : HasDerivAt (fun ts ↦ As / 2 * (√(1 + 4 * Bs * ts / As ^ 2) - 1)) _ ts :=
    ((((((hasDerivAt_id' _).const_mul (4 * Bs)).div_const (As ^ 2)).const_add 1).sqrt (by positivity)).sub_const 1).const_mul (As / 2)
  rw [hder.deriv]
  grind

/-- The clearing time is the sum of the reaction time, linear in the layer thickness, and the diffusion time, quadratic in it. -/
theorem clearing_time_eq_reaction_time_add_diffusion_time (ns Ns bs Ds ks Cs ws AS nuS N1S BS TS TdS TrS : ℝ) (hns : 0 < ns) (hNs : 0 < Ns)
    (hbs : 0 < bs) (hDs : 0 < Ds) (hks : 0 < ks) (hCs : 0 < Cs) (hws : 0 < ws)
    (eAS : AS = 2 * Ds / ks) (enuS : nuS = 1 + 3 * ns / 4) (eN1S : N1S = nuS * Ns / bs)
    (eBS : BS = 2 * Ds * Cs / N1S) (eTS : TS = bs * ws * (bs * ws + AS) / BS)
    (eTdS : TdS = nuS * Ns * bs * ws ^ 2 / (2 * Ds * Cs))
    (eTrS : TrS = nuS * Ns * ws / (ks * Cs)) :
    TS = TrS + TdS := by
  subst eTrS eTdS eTS eBS eN1S enuS eAS
  field_simp
  ring

/-- The clearing time is the reaction time multiplied by 1 + epsS. -/
theorem clearing_time_eq_reaction_time_mul_one_add_eps (ns Ns bs Ds ks Cs ws AS nuS N1S BS TS TrS epsS : ℝ) (hns : 0 < ns) (hNs : 0 < Ns)
    (hbs : 0 < bs) (hDs : 0 < Ds) (hks : 0 < ks) (hCs : 0 < Cs) (hws : 0 < ws)
    (eAS : AS = 2 * Ds / ks) (enuS : nuS = 1 + 3 * ns / 4) (eN1S : N1S = nuS * Ns / bs)
    (eBS : BS = 2 * Ds * Cs / N1S) (eTS : TS = bs * ws * (bs * ws + AS) / BS)
    (eTrS : TrS = nuS * Ns * ws / (ks * Cs)) (eepsS : epsS = ks * bs * ws / (2 * Ds)) :
    TS = TrS * (1 + epsS) := by
  subst eepsS eTrS eTS eBS eN1S enuS eAS
  field_simp
  ring

/-- The final oxide thickness bs·ws divided by the reaction time equals BS/AS. -/
theorem reaction_limited_oxide_growth_speed (ns Ns bs Ds ks Cs ws AS nuS N1S BS TrS : ℝ) (hns : 0 < ns) (hNs : 0 < Ns) (hbs : 0 < bs)
    (hDs : 0 < Ds) (hks : 0 < ks) (hCs : 0 < Cs) (hws : 0 < ws) (eAS : AS = 2 * Ds / ks)
    (enuS : nuS = 1 + 3 * ns / 4) (eN1S : N1S = nuS * Ns / bs) (eBS : BS = 2 * Ds * Cs / N1S)
    (eTrS : TrS = nuS * Ns * ws / (ks * Cs)) :
    bs * ws / TrS = BS / AS := by
  subst eTrS eBS eN1S enuS eAS
  field_simp

/-- The reaction time falls short of the clearing time by the fraction fS = epsS/(1 + epsS) of the clearing time. -/
theorem relative_shortfall_of_reaction_time (ns Ns bs Ds ks Cs ws AS nuS N1S BS TS TrS epsS fS : ℝ) (hns : 0 < ns) (hNs : 0 < Ns)
    (hbs : 0 < bs) (hDs : 0 < Ds) (hks : 0 < ks) (hCs : 0 < Cs) (hws : 0 < ws)
    (eAS : AS = 2 * Ds / ks) (enuS : nuS = 1 + 3 * ns / 4) (eN1S : N1S = nuS * Ns / bs)
    (eBS : BS = 2 * Ds * Cs / N1S) (eTS : TS = bs * ws * (bs * ws + AS) / BS)
    (eTrS : TrS = nuS * Ns * ws / (ks * Cs)) (eepsS : epsS = ks * bs * ws / (2 * Ds))
    (efS : fS = epsS / (1 + epsS)) :
    (TS - TrS) / TS = fS := by
  subst efS eepsS eTrS eTS eBS eN1S enuS eAS
  field_simp
  ring

/-- The logarithmic derivative of the clearing time with respect to the layer thickness, ∂ln TS/∂ln ws, is 1 + fS at fixed ns, Ns, bs, Ds, ks and Cs. -/
theorem clearing_time_sensitivity_to_layer_thickness (ns Ns bs Ds ks Cs ws AS nuS N1S BS TS epsS fS : ℝ) (hns : 0 < ns) (hNs : 0 < Ns)
    (hbs : 0 < bs) (hDs : 0 < Ds) (hks : 0 < ks) (hCs : 0 < Cs) (hws : 0 < ws)
    (eAS : AS = 2 * Ds / ks) (enuS : nuS = 1 + 3 * ns / 4) (eN1S : N1S = nuS * Ns / bs)
    (eBS : BS = 2 * Ds * Cs / N1S) (eTS : TS = bs * ws * (bs * ws + AS) / BS)
    (eepsS : epsS = ks * bs * ws / (2 * Ds)) (efS : fS = epsS / (1 + epsS)) :
    ws * deriv (fun ws ↦ bs * ws * (bs * ws + 2 * Ds / ks) / (2 * Ds * Cs / ((1 + 3 * ns / 4) * Ns / bs))) ws / TS = 1 + fS := by
  subst efS eepsS eTS eBS eN1S enuS eAS
  have hder : HasDerivAt (fun ws ↦ bs * ws * (bs * ws + 2 * Ds / ks) / (2 * Ds * Cs / ((1 + 3 * ns / 4) * Ns / bs))) _ ws :=
    (((hasDerivAt_id' _).const_mul bs).fun_mul (((hasDerivAt_id' _).const_mul bs).add_const (2 * Ds / ks))).div_const (2 * Ds * Cs / ((1 + 3 * ns / 4) * Ns / bs))
  rw [hder.deriv]
  field_simp
  ring

/-- The logarithmic derivative of the clearing time with respect to the density of formula units, ∂ln TS/∂ln Ns, is 1 at fixed ns, bs, Ds, ks, Cs and ws. -/
theorem clearing_time_sensitivity_to_formula_unit_density (ns Ns bs Ds ks Cs ws AS nuS N1S BS TS : ℝ) (hns : 0 < ns) (hNs : 0 < Ns) (hbs : 0 < bs)
    (hDs : 0 < Ds) (hks : 0 < ks) (hCs : 0 < Cs) (hws : 0 < ws) (eAS : AS = 2 * Ds / ks)
    (enuS : nuS = 1 + 3 * ns / 4) (eN1S : N1S = nuS * Ns / bs) (eBS : BS = 2 * Ds * Cs / N1S)
    (eTS : TS = bs * ws * (bs * ws + AS) / BS) :
    Ns * deriv (fun Ns ↦ bs * ws * (bs * ws + 2 * Ds / ks) / (2 * Ds * Cs / ((1 + 3 * ns / 4) * Ns / bs))) Ns / TS = 1 := by
  subst eTS eBS eN1S enuS eAS
  have hder : HasDerivAt (fun Ns ↦ bs * ws * (bs * ws + 2 * Ds / ks) / (2 * Ds * Cs / ((1 + 3 * ns / 4) * Ns / bs))) _ Ns :=
    (hasDerivAt_const _ (bs * ws * (bs * ws + 2 * Ds / ks))).fun_div ((hasDerivAt_const _ (2 * Ds * Cs)).fun_div (((hasDerivAt_id' _).const_mul (1 + 3 * ns / 4)).div_const bs) (by positivity)) (by positivity)
  rw [hder.deriv]
  field_simp
  ring

/-- The logarithmic derivative of the clearing time with respect to the oxygen solubility, ∂ln TS/∂ln Cs, is −1 at fixed ns, Ns, bs, Ds, ks and ws. -/
theorem clearing_time_sensitivity_to_oxygen_solubility (ns Ns bs Ds ks Cs ws AS nuS N1S BS TS : ℝ) (hns : 0 < ns) (hNs : 0 < Ns) (hbs : 0 < bs)
    (hDs : 0 < Ds) (hks : 0 < ks) (hCs : 0 < Cs) (hws : 0 < ws) (eAS : AS = 2 * Ds / ks)
    (enuS : nuS = 1 + 3 * ns / 4) (eN1S : N1S = nuS * Ns / bs) (eBS : BS = 2 * Ds * Cs / N1S)
    (eTS : TS = bs * ws * (bs * ws + AS) / BS) :
    Cs * deriv (fun Cs ↦ bs * ws * (bs * ws + 2 * Ds / ks) / (2 * Ds * Cs / ((1 + 3 * ns / 4) * Ns / bs))) Cs / TS = -1 := by
  subst eTS eBS eN1S enuS eAS
  have hder : HasDerivAt (fun Cs ↦ bs * ws * (bs * ws + 2 * Ds / ks) / (2 * Ds * Cs / ((1 + 3 * ns / 4) * Ns / bs))) _ Cs :=
    (hasDerivAt_const _ (bs * ws * (bs * ws + 2 * Ds / ks))).fun_div (((hasDerivAt_id' _).const_mul (2 * Ds)).div_const ((1 + 3 * ns / 4) * Ns / bs)) (by positivity)
  rw [hder.deriv]
  field_simp
  ring

/-- The logarithmic derivative of the clearing time with respect to the reaction constant, ∂ln TS/∂ln ks, is −(1 − fS) at fixed ns, Ns, bs, Ds, Cs and ws. -/
theorem clearing_time_sensitivity_to_reaction_constant (ns Ns bs Ds ks Cs ws AS nuS N1S BS TS epsS fS : ℝ) (hns : 0 < ns) (hNs : 0 < Ns)
    (hbs : 0 < bs) (hDs : 0 < Ds) (hks : 0 < ks) (hCs : 0 < Cs) (hws : 0 < ws)
    (eAS : AS = 2 * Ds / ks) (enuS : nuS = 1 + 3 * ns / 4) (eN1S : N1S = nuS * Ns / bs)
    (eBS : BS = 2 * Ds * Cs / N1S) (eTS : TS = bs * ws * (bs * ws + AS) / BS)
    (eepsS : epsS = ks * bs * ws / (2 * Ds)) (efS : fS = epsS / (1 + epsS)) :
    ks * deriv (fun ks ↦ bs * ws * (bs * ws + 2 * Ds / ks) / (2 * Ds * Cs / ((1 + 3 * ns / 4) * Ns / bs))) ks / TS = -(1 - fS) := by
  subst efS eepsS eTS eBS eN1S enuS eAS
  have hder : HasDerivAt (fun ks ↦ bs * ws * (bs * ws + 2 * Ds / ks) / (2 * Ds * Cs / ((1 + 3 * ns / 4) * Ns / bs))) _ ks :=
    ((((hasDerivAt_const _ (2 * Ds)).fun_div (hasDerivAt_id' _) (by positivity)).const_add (bs * ws)).const_mul (bs * ws)).div_const (2 * Ds * Cs / ((1 + 3 * ns / 4) * Ns / bs))
  rw [hder.deriv]
  field_simp
  ring

/-- The logarithmic derivative of the clearing time with respect to the oxygen diffusivity, ∂ln TS/∂ln Ds, is −fS at fixed ns, Ns, bs, ks, Cs and ws. -/
theorem clearing_time_sensitivity_to_oxygen_diffusivity (ns Ns bs Ds ks Cs ws AS nuS N1S BS TS epsS fS : ℝ) (hns : 0 < ns) (hNs : 0 < Ns)
    (hbs : 0 < bs) (hDs : 0 < Ds) (hks : 0 < ks) (hCs : 0 < Cs) (hws : 0 < ws)
    (eAS : AS = 2 * Ds / ks) (enuS : nuS = 1 + 3 * ns / 4) (eN1S : N1S = nuS * Ns / bs)
    (eBS : BS = 2 * Ds * Cs / N1S) (eTS : TS = bs * ws * (bs * ws + AS) / BS)
    (eepsS : epsS = ks * bs * ws / (2 * Ds)) (efS : fS = epsS / (1 + epsS)) :
    Ds * deriv (fun Ds ↦ bs * ws * (bs * ws + 2 * Ds / ks) / (2 * Ds * Cs / ((1 + 3 * ns / 4) * Ns / bs))) Ds / TS = -fS := by
  subst efS eepsS eTS eBS eN1S enuS eAS
  have hder : HasDerivAt (fun Ds ↦ bs * ws * (bs * ws + 2 * Ds / ks) / (2 * Ds * Cs / ((1 + 3 * ns / 4) * Ns / bs))) _ Ds :=
    (((((hasDerivAt_id' _).const_mul 2).div_const ks).const_add (bs * ws)).const_mul (bs * ws)).fun_div ((((hasDerivAt_id' _).const_mul 2).mul_const Cs).div_const ((1 + 3 * ns / 4) * Ns / bs)) (by positivity)
  rw [hder.deriv]
  field_simp
  ring

end ClearingTimeForTheOxidationOf
